import Mathlib

/-!
# Temperature swing and peak bound of one Foster term under square power pulses

A diode dissipates square pulses of power P, width t_p and period T_p, with its case at constant temperature. The thermal response is linear and time-invariant, with junction-to-case impedance a sum of Foster terms R(1 − exp(−t/τ)). The theorems concern one such term in the periodic steady state.

Here xx = T_p/τ, and Dd = t_p/T_p is the duty factor. The decay factors over a pulse, a pause and a whole period are aS = exp(−Dd·xx), bS = exp(−(1 − Dd)·xx) and qS = exp(−xx). In units of PR, the term's temperature rise peaks at fS = (1 − aS)/(1 − qS) at the end of a pulse, has its minimum bS·fS at the start of a pulse, and has mean Dd. The peak equals 1 − aS + aS·(bS·fS); replacing the minimum in it by the mean gives an upper bound.
-/

open Real

namespace TemperatureSwingAndPeakBoundOf

/-- In units of PR, the temperature swing of one Foster term, its peak fS minus its minimum bS·fS, equals (1 − aS)(1 − bS)/(1 − qS). -/
theorem peak_minus_minimum_rise_factorizes (xx Dd aS bS qS fS : ℝ) (hxx : 0 < xx) (hDd : 0 < Dd) (hne : 1 - qS ≠ 0)
    (eaS : aS = exp ((-Dd) * xx)) (ebS : bS = exp ((-(1 - Dd)) * xx)) (eqS : qS = exp (-xx))
    (efS : fS = (1 - aS) / (1 - qS)) :
    fS - bS * fS = (1 - aS) * (1 - bS) / (1 - qS) := by
  subst efS eqS ebS eaS
  ring

/-- In units of PR, the expression 1 − aS + aS·Dd for the upper bound on one term's peak equals the continuous-power rise 1 weighted by Dd plus the single-pulse rise 1 − aS weighted by 1 − Dd. -/
theorem peak_bound_eq_weighted_continuous_and_single_pulse_rise (xx Dd aS : ℝ) (hxx : 0 < xx) (hDd : 0 < Dd) (eaS : aS = exp ((-Dd) * xx)) :
    1 - aS + aS * Dd = Dd + (1 - Dd) * (1 - aS) := by
  subst eaS
  ring

end TemperatureSwingAndPeakBoundOf
